import Mathlib

/-!
# Speed and energy distributions of sputtered atoms

A planar target steadily emits sputtered atoms of mass m and surface binding energy u. They fly without collisions in a narrow beam close to the surface normal. Their flux-weighted distribution in kinetic energy w follows the Thompson law without an upper cutoff, 2uw/(w + u)³.

The atomic speed is v, and b = √(2u/m) is the speed at which the kinetic energy equals u. The flux-weighted speed distribution fJ counts atoms crossing a plane per unit time, and the density-weighted speed distribution fn counts atoms present in a volume at one instant. Both are normalised to unit area and taken at the speed v. The number p is the speed divided by the most probable speed of the distribution in question, which is b/√2 for the density-weighted one and b for the flux-weighted one.
-/

open Real

namespace SpeedAndEnergyDistributionsOfSputtered

/-- The Thompson energy distribution at the kinetic energy mv²/2, with binding energy mb²/2, multiplied by the factor mv from the change of variable, equals the flux-weighted speed distribution. -/
theorem flux_speed_distribution_from_thompson_energy_distribution (v b m fJ : ℝ) (hv : 0 < v) (hb : 0 < b) (hm : 0 < m)
    (efJ : fJ = 4 * b ^ 2 * v ^ 3 / (v ^ 2 + b ^ 2) ^ 3) :
    2 * (m * b ^ 2 / 2) * (m * v ^ 2 / 2) / (m * v ^ 2 / 2 + m * b ^ 2 / 2) ^ 3 * m * v = fJ := by
  subst efJ
  field_simp
  ring

/-- The ratio of the density-weighted to the flux-weighted speed distribution at speed v is 4b/(πv). -/
theorem density_to_flux_speed_distribution_ratio (v b fJ fn : ℝ) (hv : 0 < v) (hb : 0 < b)
    (efJ : fJ = 4 * b ^ 2 * v ^ 3 / (v ^ 2 + b ^ 2) ^ 3)
    (efn : fn = 16 * b ^ 3 * v ^ 2 / (π * (v ^ 2 + b ^ 2) ^ 3)) :
    fn / fJ = 4 * b / (π * v) := by
  subst efn efJ
  field_simp
  ring

/-- The derivative of the natural logarithm of the Thompson energy distribution with respect to the kinetic energy w is (u − 2w)/(w(w + u)). -/
theorem log_deriv_thompson_energy_distribution (w u : ℝ) (hw : 0 < w) (hu : 0 < u) :
    deriv (fun w ↦ log (2 * u * w / (w + u) ^ 3)) w = (u - 2 * w) / (w * (w + u)) := by
  have hder : HasDerivAt (fun w ↦ log (2 * u * w / (w + u) ^ 3)) _ w :=
    (((hasDerivAt_id' _).const_mul (2 * u)).fun_div (((hasDerivAt_id' _).add_const u).fun_pow 3) (by positivity)).log (by positivity)
  rw [hder.deriv]
  field_simp
  ring

/-- The density-weighted speed distribution at the speed pb/√2, divided by its value at b/√2, is p²(3/(2 + p²))³. -/
theorem density_speed_distribution_relative_to_peak (b p : ℝ) (hb : 0 < b) (hp : 0 < p) :
    16 * b ^ 3 * (p * b / √2) ^ 2 / (π * ((p * b / √2) ^ 2 + b ^ 2) ^ 3) / (16 * b ^ 3 * (b / √2) ^ 2 / (π * ((b / √2) ^ 2 + b ^ 2) ^ 3)) = p ^ 2 * (3 / (2 + p ^ 2)) ^ 3 := by
  field_simp
  rw [Real.sq_sqrt (by positivity)]
  ring

/-- The flux-weighted speed distribution at the speed pb, divided by its value at b, is p³(2/(1 + p²))³. -/
theorem flux_speed_distribution_relative_to_peak (b p : ℝ) (hb : 0 < b) (hp : 0 < p) :
    4 * b ^ 2 * (p * b) ^ 3 / ((p * b) ^ 2 + b ^ 2) ^ 3 / (4 * b ^ 2 * b ^ 3 / (b ^ 2 + b ^ 2) ^ 3) = p ^ 3 * (2 / (1 + p ^ 2)) ^ 3 := by
  field_simp
  ring

end SpeedAndEnergyDistributionsOfSputtered
